import Mathlib

/-!
# Lagrange–Bürmann inversion and Kepler's equation for a Coulomb orbit

For analytic φ with φ(0) ≠ 0, the Lagrange–Bürmann formula gives the zⁿ coefficient of the solution of w = zφ(w), w(0) = 0, as 1/n times the wⁿ⁻¹ coefficient of φⁿ. Here p0, p1, p2 are φ's coefficients of 1, w, w².

Two opposite charges with reduced mass mred orbit classically and nonrelativistically, without radiation, at separation r. They have potential energy −kap/r, total energy −kap/(2a), semi-major axis a, eccentricity ec and squared angular momentum mred·kap·a·(1−ec²). The formula solves Kepler's equation E − ec·sin E = M (eccentric anomaly E, mean anomaly M) in powers of ec.

In the theorems containing cosh, w is instead the radius of a circle about zero in the complex (E−M)-plane. For real M, w/cosh w bounds the series' convergence radius from below; its maximum is the Laplace limit.
-/

open Real

namespace LagrangeBRmannInversionAndKepler

/-- For φ(w) = p0 + p1·w + p2·w² with positive coefficients, half the derivative of φ² at w = 0, which is the Lagrange–Bürmann expression for the z² coefficient, equals p0·p1. -/
theorem second_inversion_coefficient_of_quadratic (p0 p1 p2 : ℝ) (hp0 : 0 < p0) (hp1 : 0 < p1) (hp2 : 0 < p2) :
    deriv (fun w ↦ (p0 + p1 * w + p2 * w ^ 2) ^ 2) 0 / 2 = p0 * p1 := by
  have hder : HasDerivAt (fun w ↦ (p0 + p1 * w + p2 * w ^ 2) ^ 2) _ 0 :=
    ((((hasDerivAt_id' _).const_mul p1).const_add p0).fun_add (((hasDerivAt_id' _).fun_pow 2).const_mul p2)).fun_pow 2
  rw [hder.deriv]
  ring

/-- For positive parameters and separation, the radial kinetic energy of the Coulomb orbit (total energy minus potential and centrifugal energies), multiplied by 2r²/mred, equals kap/(mred·a) times a²·ec² − (r − a)². -/
theorem radial_kinetic_energy_completed_square (a kap mred r ec : ℝ) (ha : 0 < a) (hkap : 0 < kap) (hmred : 0 < mred) (hr : 0 < r)
    (hec : 0 < ec) :
    2 * r ^ 2 / mred * (kap / r - kap / (2 * a) - mred * kap * a * (1 - ec ^ 2) / (2 * mred * r ^ 2)) = kap / (mred * a) * (a ^ 2 * ec ^ 2 - (r - a) ^ 2) := by
  field_simp
  ring

/-- For a circle of radius w > 0, the derivative of the bound w/cosh w with respect to w is (cosh w − w·sinh w)/cosh² w. -/
theorem deriv_convergence_radius_lower_bound (w : ℝ) (hw : 0 < w) :
    deriv (fun w ↦ w / cosh w) w = (cosh w - w * sinh w) / (cosh w) ^ 2 := by
  have hder : HasDerivAt (fun w ↦ w / cosh w) _ w :=
    (hasDerivAt_id' _).fun_div (hasDerivAt_id' _).cosh (by positivity)
  rw [hder.deriv]
  ring

/-- For w > 0, the expression cosh w − w·sinh w, the numerator in the derivative of w/cosh w, has derivative −w·cosh w with respect to w. -/
theorem deriv_cosh_sub_mul_sinh (w : ℝ) (hw : 0 < w) :
    deriv (fun w ↦ cosh w - w * sinh w) w = (-w) * cosh w := by
  have hder : HasDerivAt (fun w ↦ cosh w - w * sinh w) _ w :=
    (hasDerivAt_id' _).cosh.fun_sub ((hasDerivAt_id' _).fun_mul (hasDerivAt_id' _).sinh)
  rw [hder.deriv]
  ring

end LagrangeBRmannInversionAndKepler
